import Mathlib

/-!
# Withdrawing gas from a liquefied gas with a trace impurity: vapour holdup and an unstirred layer

Gas is drawn at constant temperature from a rigid cylinder holding a liquid with a dilute impurity under its vapour. The vapour's impurity mole fraction is k times the liquid's at the surface, and rr is the vapour's molar density divided by the liquid's. With w the vapour's molar density times the cylinder volume, u moles of liquid leave room for w − rr·u moles of vapour. Aq is the amount of liquid that would hold as much impurity as both uniform phases together. Where f, the fraction of liquid left, appears, u is the initial amount.

For steady transport through an unstirred surface layer, z is the height above its bottom divided by its thickness, and P is the Péclet number (upward liquid speed times thickness over diffusion coefficient). The impurity mole fractions are xx in the bulk liquid, yy in the vapour and xi at height z.
-/

open Real

namespace WithdrawingGasFromALiquefiedGas

/-- When the liquid falls from u to f·u moles, the total amount of liquid and vapour in the cylinder falls by (1 − rr)·u·(1 − f). -/
theorem amount_withdrawn_with_vapour_holdup (u w f rr : ℝ) (hu : 0 < u) (hw : 0 < w) (hf : 0 < f) (hrr : 0 < rr) :
    u + (w - rr * u) - (f * u + (w - rr * f * u)) = (1 - rr) * u * (1 - f) := by
  ring

/-- The equivalent liquid amount Aq = k·w + (1 − k·rr)·u equals the amount of liquid u plus k times the amount of vapour w − rr·u. -/
theorem equivalent_liquid_amount_eq_liquid_plus_k_times_vapour (u w k rr Aq : ℝ) (hu : 0 < u) (hw : 0 < w) (hk : 0 < k) (hrr : 0 < rr)
    (eAq : Aq = k * w + (1 - k * rr) * u) :
    Aq = u + k * (w - rr * u) := by
  subst eAq
  ring

/-- The profile xi = yy + (xx − yy)·exp(P·z) in the unstirred layer satisfies xi − (1/P)·d(xi)/dz = yy. This is the steady balance in which the impurity flux by convection and diffusion equals that carried off by evaporation, both divided by the total molar flux. -/
theorem exponential_layer_profile_satisfies_flux_balance (P z xx yy xi : ℝ) (hP : 0 < P) (hz : 0 < z) (hxx : 0 < xx) (hyy : 0 < yy)
    (exi : xi = yy + (xx - yy) * exp (P * z)) :
    xi - deriv (fun z ↦ yy + (xx - yy) * exp (P * z)) z / P = yy := by
  subst exi
  have hder : HasDerivAt (fun z ↦ yy + (xx - yy) * exp (P * z)) _ z :=
    (((hasDerivAt_id' _).const_mul P).exp.const_mul (xx - yy)).const_add yy
  rw [hder.deriv]
  field_simp
  ring

end WithdrawingGasFromALiquefiedGas
